import Mathlib

/-!
# Classical orbits and the local-mode separatrix of two coupled Si–H Morse bonds

An SiH₂ unit on Si(100) is modelled classically as two equivalent Morse bonds with harmonic wavenumber ω, actions Ja, Jb (in units of ħ), phase difference φ and energy

H = ω(Ja+Jb) − xs·(Ja²+Jb²) − 2·ls·√(Ja·Jb)·cos φ.

The anharmonicity −xs and the coupling −ls are negative, so xs and ls are their magnitudes. The total action Is = Ja+Jb is conserved, and ε = H − ω·Is + xs·Is²/2 is the energy within a polyad. The motion is mapped onto the unit sphere by Z = (Ja−Jb)/Is, Xs = √(1−Z²)·cos φ, Ys = √(1−Z²)·sin φ. With ks = ls/(xs·Is), each orbit projects onto a circle of radius Rs centred at (ks, 0) in the (Xs, Ys) plane. For ks < 1, the circle with Rs = 1−ks is the separatrix between local-mode and normal-mode motion.
-/

open Real

namespace ClassicalOrbitsAndTheLocalMode

/-- The magnitude xs·(Ja² + Jb²) of the anharmonic energy of the two bonds equals xs/2 times the sum of the squared total action and the squared action difference. -/
theorem anharmonic_term_in_sum_and_difference_of_actions (xs Ja Jb : ℝ) (hxs : 0 < xs) (hJa : 0 < Ja) (hJb : 0 < Jb) :
    xs * (Ja ^ 2 + Jb ^ 2) = xs / 2 * ((Ja + Jb) ^ 2 + (Ja - Jb) ^ 2) := by
  ring

/-- Completing the square turns −ε = (xs/2)·Is²·(1 − Xs² − Ys²) + ls·Is·Xs into (xs·Is²/2)·(1 + ks² − Rs²), where ks = ls/(xs·Is) and Rs² = (Xs − ks)² + Ys². -/
theorem polyad_energy_in_terms_of_distance_from_centre (xs ls Is Xs Ys : ℝ) (hxs : 0 < xs) (hls : 0 < ls) (hIs : 0 < Is) :
    xs / 2 * Is ^ 2 * (1 - Xs ^ 2 - Ys ^ 2) + ls * Is * Xs = xs * Is ^ 2 / 2 * (1 + (ls / (xs * Is)) ^ 2 - (Xs - ls / (xs * Is)) ^ 2 - Ys ^ 2) := by
  field_simp
  ring

/-- At the separatrix radius Rs = 1 − ks, with ks = ls/(xs·Is), the expression −ε = (xs·Is²/2)·(1 + ks² − Rs²) equals ls·Is. -/
theorem energy_at_separatrix_radius (xs ls Is : ℝ) (hxs : 0 < xs) (hls : 0 < ls) (hIs : 0 < Is) :
    xs * Is ^ 2 / 2 * (1 + (ls / (xs * Is)) ^ 2 - (1 - ls / (xs * Is)) ^ 2) = ls * Is := by
  field_simp
  ring

/-- On an orbit with Ys² = Rs² − (Xs − ks)², the squared relative action difference Z² = 1 − Xs² − Ys² equals 1 − Rs² + ks² − 2·ks·Xs. -/
theorem z_squared_on_orbit_is_linear_in_x (Xs ks Rs : ℝ) (hks : 0 < ks) (hRs : 0 < Rs) :
    1 - Xs ^ 2 - (Rs ^ 2 - (Xs - ks) ^ 2) = 1 - Rs ^ 2 + ks ^ 2 - 2 * ks * Xs := by
  ring

/-- On the separatrix, Ys² = (1 − ks)² − (Xs − ks)² factorises as (1 − Xs)·(1 + Xs − 2·ks). -/
theorem y_squared_on_separatrix_factorises (Xs ks : ℝ) (hks : 0 < ks) :
    (1 - ks) ^ 2 - (Xs - ks) ^ 2 = (1 - Xs) * (1 + Xs - 2 * ks) := by
  ring

end ClassicalOrbitsAndTheLocalMode
